import Mathlib

/-!
# Wordline voltage with finite RC edges next to a DRAM cell

A wordline next to a DRAM cell is periodically driven open for a time t_on and closed for a time t_off. Its voltage u, measured from the closed level as a fraction of the full swing, is assumed to obey ts·du/dt = w − u. The drive w is 1 while open and 0 while closed, and ts is the RC time constant, the same for both edges. The time t counts from the latest switching of the drive.

In the two theorems on the edges, y is the value of u at the start of the open interval (its lowest level u_L), and x is its value at the start of the closed interval (its highest level u_H). In the continuity theorem, x and y instead stand for the decay factors x = exp(−t_on/ts) and y = exp(−t_off/ts).
-/

open Real

namespace WordlineVoltageWithFiniteRcEdges

/-- The rising edge u(t) = 1 − (1 − y)·exp(−t/ts), with starting level y, satisfies the RC equation of the open interval, ts·du/dt = 1 − u. -/
theorem rising_edge_solves_rc_equation (t ts y : ℝ) (ht : 0 < t) (hts : 0 < ts) (hy : 0 < y) :
    ts * deriv (fun t ↦ 1 - (1 - y) * exp ((-t) / ts)) t = 1 - (1 - (1 - y) * exp ((-t) / ts)) := by
  have hder : HasDerivAt (fun t ↦ 1 - (1 - y) * exp ((-t) / ts)) _ t :=
    (((hasDerivAt_id' _).fun_neg.div_const ts).exp.const_mul (1 - y)).const_sub 1
  rw [hder.deriv]
  field_simp
  ring

/-- The falling edge u(t) = x·exp(−t/ts), with starting level x, satisfies the RC equation of the closed interval, ts·du/dt = −u. -/
theorem falling_edge_solves_rc_equation (t ts x : ℝ) (ht : 0 < t) (hts : 0 < ts) (hx : 0 < x) :
    ts * deriv (fun t ↦ x * exp ((-t) / ts)) t = (-x) * exp ((-t) / ts) := by
  have hder : HasDerivAt (fun t ↦ x * exp ((-t) / ts)) _ t :=
    ((hasDerivAt_id' _).fun_neg.div_const ts).exp.const_mul x
  rw [hder.deriv]
  field_simp

/-- For positive decay factors x and y with xy ≠ 1, the levels u_H = (1 − x)/(1 − xy) and u_L = y·u_H satisfy 1 − u_H = (1 − u_L)·x, the continuity condition at the end of the open interval. -/
theorem wordline_levels_satisfy_continuity_at_end_of_rise (x y : ℝ) (hx : 0 < x) (hy : 0 < y) (hne : 1 - x * y ≠ 0) :
    1 - (1 - x) / (1 - x * y) = (1 - y * (1 - x) / (1 - x * y)) * x := by
  field_simp
  ring

end WordlineVoltageWithFiniteRcEdges
